import Mathlib

/-!
# Amplification factors of the implicit midpoint rule and the classical Runge–Kutta method

A Runge–Kutta step of size h, with coefficient matrix A and weights b, applied to dw/dt = λw multiplies w by R(z) = 1 + z bᵀ(I − zA)⁻¹e, where z = λh, I is the unit matrix and e is the vector of ones. For an oscillator or a classical spin precessing in a constant field with angular frequency ω, λ = iω.

The implicit midpoint rule (one-stage Gauss method) has A = 1/2 and b = 1. RG1 denotes its amplification factor (1 + z/2)/(1 − z/2). In the first theorem z is real and positive.

In the second theorem t is not time but the exact phase angle per step, ωh > 0. For the classical four-stage method (RK4), R = 1 + z + z²/2 + z³/6 + z⁴/24, and |R(it)|² − 1 = −t⁶/72 + t⁸/576 is taken as given.
-/

open Real

namespace AmplificationFactorsOfTheImplicitMidpoint

/-- For real z > 0 with 1 − z/2 ≠ 0, the implicit midpoint expression 1 + z/(1 − z/2) equals RG1 = (1 + z/2)/(1 − z/2). -/
theorem midpoint_amplification_factor_as_quotient (z RG1 : ℝ) (hz : 0 < z) (hne : 1 - z / 2 ≠ 0) (eRG1 : RG1 = (1 + z / 2) / (1 - z / 2)) :
    1 + z / (1 - z / 2) = RG1 := by
  subst eRG1
  grind

/-- For a phase angle per step t > 0, the expression −t⁶/72 + t⁸/576 for the relative change of the squared amplitude in one RK4 step factors as t⁶(t² − 8)/576. -/
theorem rk4_squared_amplitude_change_factorization (t : ℝ) (ht : 0 < t) :
    (-t ^ 6) / 72 + t ^ 8 / 576 = t ^ 6 * (t ^ 2 - 8) / 576 := by
  ring

end AmplificationFactorsOfTheImplicitMidpoint
